import Mathlib

/-!
# SiCl₄ accumulation in the gap above an etched silicon wafer

A silicon wafer of radius ra, etched by Si + 2 Cl₂ → SiCl₄, emits Gs molecules per area and time into a gap of height Hs, with rim pumping speed Ss. SiCl₄ diffuses steadily and axisymmetrically with constant coefficient Ds; r is the radial coordinate, z the height, and dns = Gs·ra²/(4·Ds·Hs). For uniform emission, pure diffusion and height-independent outflow, its number density is

n(r,z) = π·Gs·ra²/Ss + dns·(1−r²/ra²) + Gs·((Hs−z)²−Hs²/3)/(2·Ds·Hs).

Site models link radial sites across dividing circles midway between them; K2 and Ks denote the two-site conductance. For emission Gs·(1+ep·r²/ra²), d2s and d3s are the two- and three-site centre-to-edge density differences.

With uniform emission and reaction-driven inward flow, at constant total gas density and height-independent composition, u = r/ra, d is dns divided by that total density, xf is the SiCl₄ mole fraction and xs its edge value.
-/

open Real

namespace SiclAccumulationInTheGapAbove

/-- The link between a centre site and an edge site, with its dividing circle at ra/2, has conductance 2π·(ra/2)·Hs·Ds/ra = π·Ds·Hs. -/
theorem two_site_conductance (ra Ds Hs K2 Ks : ℝ) (hra : 0 < ra) (hDs : 0 < Ds) (hHs : 0 < Hs)
    (eK2 : K2 = 2 * π * (ra / 2) * Hs * Ds / ra) (eKs : Ks = π * Ds * Hs) :
    K2 = Ks := by
  subst eKs eK2
  field_simp

/-- For the profile n(r,z), at positive r and z, the vertical diffusive flux −Ds·∂n/∂z equals Gs·(1 − z/Hs). -/
theorem vertical_flux_linear_in_height (Gs ra Ds Hs Ss r z : ℝ) (hGs : 0 < Gs) (hra : 0 < ra) (hDs : 0 < Ds) (hHs : 0 < Hs)
    (hSs : 0 < Ss) (hr : 0 < r) (hz : 0 < z) :
    (-Ds) * deriv (fun z ↦ π * Gs * ra ^ 2 / Ss + Gs * ra ^ 2 / (4 * Ds * Hs) * (1 - r ^ 2 / ra ^ 2) + Gs / (2 * Ds * Hs) * ((Hs - z) ^ 2 - Hs ^ 2 / 3)) z = Gs * (1 - z / Hs) := by
  have hder : HasDerivAt (fun z ↦ π * Gs * ra ^ 2 / Ss + Gs * ra ^ 2 / (4 * Ds * Hs) * (1 - r ^ 2 / ra ^ 2) + Gs / (2 * Ds * Hs) * ((Hs - z) ^ 2 - Hs ^ 2 / 3)) _ z :=
    (((((hasDerivAt_id' _).const_sub Hs).fun_pow 2).sub_const (Hs ^ 2 / 3)).const_mul (Gs / (2 * Ds * Hs))).const_add (π * Gs * ra ^ 2 / Ss + Gs * ra ^ 2 / (4 * Ds * Hs) * (1 - r ^ 2 / ra ^ 2))
  rw [hder.deriv]
  field_simp
  ring

/-- At every height z > 0, the centre-to-edge difference n(0,z) − n(ra,z) equals dns. -/
theorem centre_to_edge_difference_independent_of_height (Gs ra Ds Hs Ss z dns : ℝ) (hGs : 0 < Gs) (hra : 0 < ra) (hDs : 0 < Ds) (hHs : 0 < Hs)
    (hSs : 0 < Ss) (hz : 0 < z) (edns : dns = Gs * ra ^ 2 / (4 * Ds * Hs)) :
    π * Gs * ra ^ 2 / Ss + Gs * ra ^ 2 / (4 * Ds * Hs) * (1 - 0 ^ 2 / ra ^ 2) + Gs / (2 * Ds * Hs) * ((Hs - z) ^ 2 - Hs ^ 2 / 3) - (π * Gs * ra ^ 2 / Ss + Gs * ra ^ 2 / (4 * Ds * Hs) * (1 - ra ^ 2 / ra ^ 2) + Gs / (2 * Ds * Hs) * ((Hs - z) ^ 2 - Hs ^ 2 / 3)) = dns := by
  subst edns
  field_simp
  ring

/-- At every radius r > 0, the density n at the wafer surface exceeds that at the top of the gap by Gs·Hs/(2·Ds). -/
theorem difference_across_gap_independent_of_radius (Gs ra Ds Hs Ss r : ℝ) (hGs : 0 < Gs) (hra : 0 < ra) (hDs : 0 < Ds) (hHs : 0 < Hs)
    (hSs : 0 < Ss) (hr : 0 < r) :
    π * Gs * ra ^ 2 / Ss + Gs * ra ^ 2 / (4 * Ds * Hs) * (1 - r ^ 2 / ra ^ 2) + Gs / (2 * Ds * Hs) * ((Hs - 0) ^ 2 - Hs ^ 2 / 3) - (π * Gs * ra ^ 2 / Ss + Gs * ra ^ 2 / (4 * Ds * Hs) * (1 - r ^ 2 / ra ^ 2) + Gs / (2 * Ds * Hs) * ((Hs - Hs) ^ 2 - Hs ^ 2 / 3)) = Gs * Hs / (2 * Ds) := by
  field_simp
  ring

/-- At every radius r > 0, the difference across the gap, n(r,0) − n(r,Hs), is 2·(Hs/ra)² times the centre-to-edge difference dns. -/
theorem difference_across_gap_from_aspect_ratio (Gs ra Ds Hs Ss r dns : ℝ) (hGs : 0 < Gs) (hra : 0 < ra) (hDs : 0 < Ds) (hHs : 0 < Hs)
    (hSs : 0 < Ss) (hr : 0 < r) (edns : dns = Gs * ra ^ 2 / (4 * Ds * Hs)) :
    π * Gs * ra ^ 2 / Ss + Gs * ra ^ 2 / (4 * Ds * Hs) * (1 - r ^ 2 / ra ^ 2) + Gs / (2 * Ds * Hs) * ((Hs - 0) ^ 2 - Hs ^ 2 / 3) - (π * Gs * ra ^ 2 / Ss + Gs * ra ^ 2 / (4 * Ds * Hs) * (1 - r ^ 2 / ra ^ 2) + Gs / (2 * Ds * Hs) * ((Hs - Hs) ^ 2 - Hs ^ 2 / 3)) = 2 * (Hs / ra) ^ 2 * dns := by
  subst edns
  field_simp
  ring

/-- For emission rising towards the rim (ep > 0), the two-site density difference, which is the emission inside ra/2 divided by the conductance Ks, equals dns·(1 + ep/8). -/
theorem two_site_difference_for_nonuniform_emission (Gs ra Ds Hs ep Ks d2s dns : ℝ) (hGs : 0 < Gs) (hra : 0 < ra) (hDs : 0 < Ds)
    (hHs : 0 < Hs) (hep : 0 < ep) (eKs : Ks = π * Ds * Hs)
    (ed2s : d2s = π * (ra / 2) ^ 2 * Gs * (1 + ep * (ra / 2) ^ 2 / (2 * ra ^ 2)) / Ks)
    (edns : dns = Gs * ra ^ 2 / (4 * Ds * Hs)) :
    d2s = dns * (1 + ep / 8) := by
  subst edns ed2s eKs
  field_simp
  ring

/-- For ep > 0, the drops across the two links of the three-site model, the emission inside ra/4 divided by Ks and the emission inside 3·ra/4 divided by 3·Ks, add up to dns·(1 + 7·ep/32). -/
theorem three_site_difference_for_nonuniform_emission (Gs ra Ds Hs ep Ks d3s dns : ℝ) (hGs : 0 < Gs) (hra : 0 < ra) (hDs : 0 < Ds)
    (hHs : 0 < Hs) (hep : 0 < ep) (eKs : Ks = π * Ds * Hs)
    (ed3s : d3s = π * (ra / 4) ^ 2 * Gs * (1 + ep * (ra / 4) ^ 2 / (2 * ra ^ 2)) / Ks + π * (3 * ra / 4) ^ 2 * Gs * (1 + ep * (3 * ra / 4) ^ 2 / (2 * ra ^ 2)) / (3 * Ks))
    (edns : dns = Gs * ra ^ 2 / (4 * Ds * Hs)) :
    d3s = dns * (1 + 7 * ep / 32) := by
  subst edns ed3s eKs
  field_simp
  ring

/-- For u > 0, the mole fraction xf = (1 + xs)·exp(d·(1 − u²)) − 1 satisfies the dimensionless flux law: the diffusive flux −dxf/du plus the inward convective flux −xf·2·d·u equals the net SiCl₄ flux 2·d·u. -/
theorem mole_fraction_profile_satisfies_flux_law_with_inward_flow (u d xs xf : ℝ) (hu : 0 < u) (hd : 0 < d) (hxs : 0 < xs)
    (exf : xf = (1 + xs) * exp (d * (1 - u ^ 2)) - 1) :
    (-deriv (fun u ↦ (1 + xs) * exp (d * (1 - u ^ 2)) - 1) u) - xf * 2 * d * u = 2 * d * u := by
  subst exf
  have hder : HasDerivAt (fun u ↦ (1 + xs) * exp (d * (1 - u ^ 2)) - 1) _ u :=
    (((((hasDerivAt_id' _).fun_pow 2).const_sub 1).const_mul d).exp.const_mul (1 + xs)).sub_const 1
  rw [hder.deriv]
  ring

/-- The mole fraction (1 + xs)·exp(d·(1 − u²)) − 1 at the centre (u = 0) exceeds its value at the edge (u = 1) by (1 + xs)·(exp(d) − 1). -/
theorem centre_to_edge_mole_fraction_difference_with_inward_flow (d xs : ℝ) (hd : 0 < d) (hxs : 0 < xs) :
    (1 + xs) * exp (d * (1 - 0 ^ 2)) - 1 - ((1 + xs) * exp (d * (1 - 1 ^ 2)) - 1) = (1 + xs) * (exp d - 1) := by
  simp
  ring

end SiclAccumulationInTheGapAbove
